import Mathlib

/-!
# Surface stress and saddle energy in a model of adatom hopping on a strained surface

A Ga adatom hops on a terrace of a strained GaAs(001) film. In the model, the energy of the periodic cell with one adatom is

E = Pa·ex + Pb·ey − (V + Qa·ex + Qb·ey)·cos θ/2 + g·(ex + ey)·sin θ/2.

Here θ is the adatom's position in scaled units, with 2π per hop, and ex and ey are the strains along the cell axes x and y, positive for stretching. At zero strain the minimum is at θ = 0, the saddle is at θ = π, and V is the barrier between them. Pa, Pb, Qa, Qb and g are the coefficients of the strain terms as written in E. A is the cell area at zero strain. The surface stress along an axis is the derivative of E with respect to the strain along that axis, at zero strain and fixed θ, divided by A. The length d, in the units of θ, is how far before the saddle a misplaced saddle lies.
-/

open Real

namespace SurfaceStressAndSaddleEnergyIn

/-- With the adatom at the minimum θ = 0, the surface stress along x is (Pa − Qa/2)/A. -/
theorem surface_stress_x_at_minimum (V A Qa Qb Pa Pb g : ℝ) (hV : 0 < V) (hA : 0 < A) (hQa : 0 < Qa) (hQb : 0 < Qb)
    (hPa : 0 < Pa) (hPb : 0 < Pb) (hg : 0 < g) :
    deriv (fun ex ↦ Pa * ex + Pb * 0 - (V + Qa * ex + Qb * 0) * cos 0 / 2 + g * (ex + 0) * sin 0 / 2) 0 / A = (Pa - Qa / 2) / A := by
  have hder : HasDerivAt (fun ex ↦ Pa * ex + Pb * 0 - (V + Qa * ex + Qb * 0) * cos 0 / 2 + g * (ex + 0) * sin 0 / 2) _ 0 :=
    ((((hasDerivAt_id' _).const_mul Pa).add_const (Pb * 0)).fun_sub ((((((hasDerivAt_id' _).const_mul Qa).const_add V).add_const (Qb * 0)).mul_const (cos 0)).div_const 2)).fun_add (((((hasDerivAt_id' _).add_const 0).const_mul g).mul_const (sin 0)).div_const 2)
  rw [hder.deriv]
  norm_num

/-- With the adatom at the saddle θ = π, the surface stress along y is (Pb + Qb/2)/A. -/
theorem surface_stress_y_at_saddle (V A Qa Qb Pa Pb g : ℝ) (hV : 0 < V) (hA : 0 < A) (hQa : 0 < Qa) (hQb : 0 < Qb)
    (hPa : 0 < Pa) (hPb : 0 < Pb) (hg : 0 < g) :
    deriv (fun ey ↦ Pa * 0 + Pb * ey - (V + Qa * 0 + Qb * ey) * cos π / 2 + g * (0 + ey) * sin π / 2) 0 / A = (Pb + Qb / 2) / A := by
  have hder : HasDerivAt (fun ey ↦ Pa * 0 + Pb * ey - (V + Qa * 0 + Qb * ey) * cos π / 2 + g * (0 + ey) * sin π / 2) _ 0 :=
    ((((hasDerivAt_id' _).const_mul Pb).const_add (Pa * 0)).fun_sub (((((hasDerivAt_id' _).const_mul Qb).const_add (V + Qa * 0)).mul_const (cos π)).div_const 2)).fun_add (((((hasDerivAt_id' _).const_add 0).const_mul g).mul_const (sin π)).div_const 2)
  rw [hder.deriv]
  simp
  ring

/-- At zero strain, the energy at the saddle θ = π exceeds the energy at the misplaced saddle θ = π − d by V·(1 − cos d)/2. -/
theorem saddle_energy_minus_misplaced_saddle_energy (V Qa Qb Pa Pb g d : ℝ) (hV : 0 < V) (hQa : 0 < Qa) (hQb : 0 < Qb) (hPa : 0 < Pa)
    (hPb : 0 < Pb) (hg : 0 < g) (hd : 0 < d) :
    Pa * 0 + Pb * 0 - (V + Qa * 0 + Qb * 0) * cos π / 2 + g * (0 + 0) * sin π / 2 - (Pa * 0 + Pb * 0 - (V + Qa * 0 + Qb * 0) * cos (π - d) / 2 + g * (0 + 0) * sin (π - d) / 2) = V * (1 - cos d) / 2 := by
  simp
  ring

end SurfaceStressAndSaddleEnergyIn
